import Mathlib

/-!
# Moreau–Yosida regularisation of a weakly modulated electron gas, mode by mode

A zero-mean periodic density modulation s of an electron gas has energy per volume F[s] = ½ Σ K(q)|s_q|², where K(q) > 0 sums the second-order Thomas–Fermi, von Weizsäcker and Hartree terms. Its Moreau–Yosida regularisation is F_ε[ρ] = min_s (F[s] + ‖ρ − s‖²/(2ε)), with ε > 0. An external potential energy v adds ⟨v, ρ⟩, the period average of vρ.

The theorems concern real numbers: k is K(q) for one mode, ep is ε, and k/(1 + ep·k) is the regularised stiffness. The variables r and s are the components of ρ and s along one normalised mode, and dh is an increment of r. In the penalty identity, w is the corresponding component of v. In the last theorem, w is the amplitude v₀ of v = v₀ cos qx, and ρ = a cos qx has regularised energy k/(1 + ep·k)·a²/4 + w·a/2.
-/

open Real

namespace MoreauYosidaRegularisationOfAWeakly

/-- The single-mode energy plus penalty, k·s²/2 + (r − s)²/(2·ep), has zero derivative with respect to s at s = r/(1 + ep·k). -/
theorem penalised_mode_energy_stationary (k ep r : ℝ) (hk : 0 < k) (hep : 0 < ep) :
    deriv (fun s ↦ k * s ^ 2 / 2 + (r - s) ^ 2 / (2 * ep)) (r / (1 + ep * k)) = 0 := by
  have hder : HasDerivAt (fun s ↦ k * s ^ 2 / 2 + (r - s) ^ 2 / (2 * ep)) _ (r / (1 + ep * k)) :=
    ((((hasDerivAt_id' _).fun_pow 2).const_mul k).div_const 2).fun_add ((((hasDerivAt_id' _).const_sub r).fun_pow 2).div_const (2 * ep))
  rw [hder.deriv]
  field_simp
  ring

/-- At s = r/(1 + ep·k), the single-mode energy plus penalty equals r²/2 times the regularised stiffness k/(1 + ep·k). -/
theorem penalised_mode_energy_at_stationary_point (k ep r : ℝ) (hk : 0 < k) (hep : 0 < ep) :
    k * (r / (1 + ep * k)) ^ 2 / 2 + (r - r / (1 + ep * k)) ^ 2 / (2 * ep) = k / (1 + ep * k) * r ^ 2 / 2 := by
  field_simp
  ring

/-- The derivative of the regularised single-mode energy k/(1 + ep·k)·r²/2 with respect to r is (r − p)/ep, where p = r/(1 + ep·k) is the stationary point. -/
theorem regularised_mode_energy_derivative (k ep r : ℝ) (hk : 0 < k) (hep : 0 < ep) :
    deriv (fun r ↦ k / (1 + ep * k) * r ^ 2 / 2) r = (r - r / (1 + ep * k)) / ep := by
  have hder : HasDerivAt (fun r ↦ k / (1 + ep * k) * r ^ 2 / 2) _ r :=
    (((hasDerivAt_id' _).fun_pow 2).const_mul (k / (1 + ep * k))).div_const 2
  rw [hder.deriv]
  field_simp
  ring

/-- When r changes by dh, the change in the regularised single-mode energy minus its linear part falls short of dh²/(2·ep) by exactly dh²/(2·ep·(1 + ep·k)). -/
theorem gap_between_quadratic_bound_and_linearisation_remainder (k ep r dh : ℝ) (hk : 0 < k) (hep : 0 < ep) :
    dh ^ 2 / (2 * ep) - (k / (1 + ep * k) * ((r + dh) ^ 2 - r ^ 2) / 2 - dh * (r - r / (1 + ep * k)) / ep) = dh ^ 2 / (2 * ep * (1 + ep * k)) := by
  field_simp
  ring

/-- For the density shift d = −ep·w, the penalty d²/(2·ep) plus the potential term w·d equals −ep·w²/2. -/
theorem penalty_plus_potential_energy_at_density_shift (ep w : ℝ) (hep : 0 < ep) :
    ((-ep) * w) ^ 2 / (2 * ep) + w * ((-ep) * w) = (-ep) * w ^ 2 / 2 := by
  field_simp
  ring

/-- At the amplitude a = −w/k − ep·w, which is the unregularised amplitude −w/k shifted by −ep·w, the regularised energy of a cosine modulation equals the unregularised energy −w²/(4k) minus ep·w²/4. -/
theorem regularised_cosine_energy_at_shifted_amplitude (k ep w : ℝ) (hk : 0 < k) (hep : 0 < ep) :
    k / (1 + ep * k) * ((-w) / k - ep * w) ^ 2 / 4 + w * ((-w) / k - ep * w) / 2 = (-w ^ 2) / (4 * k) - ep * w ^ 2 / 4 := by
  field_simp
  ring

end MoreauYosidaRegularisationOfAWeakly
